import Mathlib

/-!
# Free pairs and excitons in a perovskite emitter: mass action, free fraction and steady state

In an undoped perovskite emitter, free electrons and holes of equal density bind into excitons. All species are dilute and thermal at temperature T and follow Boltzmann statistics. Each carrier has two spin states, and the exciton has one bound level with four.

The effective masses of electron and hole are m1 and m2, la is kT/(2πħ²), and ub is the positive exciton binding energy divided by kT. The equilibrium constant K is the squared free-pair density divided by the exciton density. It is written kk, and r is the total pair density, free plus bound, divided by K. The free fraction of all pairs is xr.

For the kinetics, f is the free-pair density, pairs bind at the rate cb·f², each exciton dissociates at the rate cb·kk, and gx is the total decay rate per exciton, radiative plus trapping.
-/

open Real

namespace FreePairsAndExcitonsInA

/-- In two dimensions, the product of the electron and hole densities divided by the exciton density, with the chemical-potential factors already cancelled, equals the reduced mass times la times exp(−ub). -/
theorem mass_action_constant_two_dim (m1 m2 la ub : ℝ) (hm1 : 0 < m1) (hm2 : 0 < m2) (hla : 0 < la) (hub : 0 < ub) :
    2 * m1 * la * 2 * m2 * la / (4 * (m1 + m2) * la * exp ub) = m1 * m2 / (m1 + m2) * la * exp (-ub) := by
  simp only [Real.exp_add, Real.exp_sub, Real.exp_neg]
  field_simp
  ring

/-- The free fraction xr = 2/(1 + √(1 + 4r)) satisfies the Saha balance xr²/(1 − xr) = 1/r. -/
theorem free_fraction_satisfies_saha_balance (r xr : ℝ) (hr : 0 < r) (hne : 1 - xr ≠ 0) (exr : xr = 2 / (1 + √(1 + 4 * r))) :
    xr ^ 2 / (1 - xr) = 1 / r := by
  subst exr
  grind

/-- At the exciton density f²/(kk + gx/cb), the binding rate minus the dissociation rate equals the total decay rate of the excitons. -/
theorem net_binding_eq_exciton_decay (kk cb f gx : ℝ) (hkk : 0 < kk) (hcb : 0 < cb) (hf : 0 < f) (hgx : 0 < gx) :
    cb * f ^ 2 - cb * kk * f ^ 2 / (kk + gx / cb) = gx * f ^ 2 / (kk + gx / cb) := by
  field_simp
  ring

end FreePairsAndExcitonsInA
